import Mathlib

/-!
# Third-order Butterworth diplexer with constant input resistance

Two lossless ladders of ideal inductors and capacitors, a low-pass and a high-pass singly terminated Butterworth filter of order three, share the crossover angular frequency ω_c. Each is terminated in a resistance R, and they are joined in parallel at a common port. Impedances are divided by R and admittances multiplied by R, so each load has the value 1.

The variable p = s/ω_c is the normalised Laplace frequency; the theorems take it real and positive. B = p³ + 2p² + 2p + 1 is the third-order Butterworth polynomial. The normalised input admittances are yL = (1 + 4p/3 + 2p²/3)/B for the low-pass ladder and yH = (2p/3 + 4p²/3 + p³)/B for the high-pass ladder. These expressions for B, yL and yH enter the theorems as hypotheses.
-/

open Real

namespace ThirdOrderButterworthDiplexerWithConstant

/-- The Butterworth polynomial B, multiplied by the same polynomial evaluated at −p, equals 1 − p⁶. -/
theorem butterworth_polynomial_times_reflection (p B : ℝ) (hp : 0 < p) (eB : B = p ^ 3 + 2 * p ^ 2 + 2 * p + 1) :
    B * ((-p) ^ 3 + 2 * (-p) ^ 2 + 2 * (-p) + 1) = 1 - p ^ 6 := by
  subst eB
  ring

/-- For real p > 0, the normalised admittances yL and yH add to 1, so at these p the common port presents the resistance R. -/
theorem low_and_high_pass_admittances_sum_to_one (p B yH yL : ℝ) (hp : 0 < p) (eB : B = p ^ 3 + 2 * p ^ 2 + 2 * p + 1)
    (eyH : yH = (2 * p / 3 + 4 * p ^ 2 / 3 + p ^ 3) / B)
    (eyL : yL = (1 + 4 * p / 3 + 2 * p ^ 2 / 3) / B) :
    yL + yH = 1 := by
  subst eyL eyH eB
  field_simp
  ring

end ThirdOrderButterworthDiplexerWithConstant
